import Mathlib

/-!
# Fluorine atom density in a pulsed SF₆ plasma

A well-mixed reactor is fed with SF₆, and its plasma is switched on and off periodically. Fluorine atoms are produced at a constant net rate while the power is on and not at all while it is off. Pumping and walls remove them at a constant total rate per atom, the same in both phases. The density has reached its periodic state.

gs is the production rate per unit volume during the on phase, vs the total loss rate per atom, Ts the pulse period and ds the fraction of it with the power on. ts is the time since the power came on. pk is the peak number density of fluorine atoms, at the end of the on phase, and mi the minimum, at the end of the off phase. rise and fall are the number densities at ts given by the on-phase and off-phase formulas.
-/

open Real

namespace FluorineAtomDensityInAPulsed

/-- The time derivative of the on-phase fluorine density equals the production rate minus the loss rate per atom times the density. -/
theorem on_phase_density_satisfies_production_loss_balance (gs vs ds Ts ts pk mi rise : ℝ) (hgs : 0 < gs) (hvs : 0 < vs) (hds : 0 < ds)
    (hTs : 0 < Ts) (hts : 0 < ts) (hne : 1 - exp ((-vs) * Ts) ≠ 0)
    (epk : pk = gs / vs * (1 - exp ((-vs) * ds * Ts)) / (1 - exp ((-vs) * Ts)))
    (emi : mi = pk * exp ((-vs) * (1 - ds) * Ts))
    (erise : rise = gs / vs + (mi - gs / vs) * exp ((-vs) * ts)) :
    deriv (fun ts ↦ gs / vs + (gs / vs * (1 - exp ((-vs) * ds * Ts)) / (1 - exp ((-vs) * Ts)) * exp ((-vs) * (1 - ds) * Ts) - gs / vs) * exp ((-vs) * ts)) ts = gs - vs * rise := by
  subst erise emi epk
  have hder : HasDerivAt (fun ts ↦ gs / vs + (gs / vs * (1 - exp ((-vs) * ds * Ts)) / (1 - exp ((-vs) * Ts)) * exp ((-vs) * (1 - ds) * Ts) - gs / vs) * exp ((-vs) * ts)) _ ts :=
    (((hasDerivAt_id' _).const_mul (-vs)).exp.const_mul (gs / vs * (1 - exp ((-vs) * ds * Ts)) / (1 - exp ((-vs) * Ts)) * exp ((-vs) * (1 - ds) * Ts) - gs / vs)).const_add (gs / vs)
  rw [hder.deriv]
  field_simp
  ring

/-- The time derivative of the off-phase fluorine density equals minus the loss rate per atom times the density. -/
theorem off_phase_density_satisfies_loss_balance (gs vs ds Ts ts pk fall : ℝ) (hgs : 0 < gs) (hvs : 0 < vs) (hds : 0 < ds) (hTs : 0 < Ts)
    (hts : 0 < ts) (hne : 1 - exp ((-vs) * Ts) ≠ 0)
    (epk : pk = gs / vs * (1 - exp ((-vs) * ds * Ts)) / (1 - exp ((-vs) * Ts)))
    (efall : fall = pk * exp ((-vs) * (ts - ds * Ts))) :
    deriv (fun ts ↦ gs / vs * (1 - exp ((-vs) * ds * Ts)) / (1 - exp ((-vs) * Ts)) * exp ((-vs) * (ts - ds * Ts))) ts = (-vs) * fall := by
  subst efall epk
  have hder : HasDerivAt (fun ts ↦ gs / vs * (1 - exp ((-vs) * ds * Ts)) / (1 - exp ((-vs) * Ts)) * exp ((-vs) * (ts - ds * Ts))) _ ts :=
    (((hasDerivAt_id' _).sub_const (ds * Ts)).const_mul (-vs)).exp.const_mul (gs / vs * (1 - exp ((-vs) * ds * Ts)) / (1 - exp ((-vs) * Ts)))
  rw [hder.deriv]
  ring

end FluorineAtomDensityInAPulsed
